import Mathlib

/-!
# Two-stream moments and gas temperatures in heat flow across a gap

A monatomic gas at rest conducts heat between a hot and a cold parallel surface. In the two-stream model, atoms moving towards the cold surface follow a half-Maxwellian with density parameter n₊ and temperature T₊, and those moving towards the hot surface one with n₋ and T₋. Here a = √T₊ and b = √T₋, and zero mass flux gives n₊a = n₋b = g.

A and B are the square roots of the hot and cold surface temperatures. Both surfaces accommodate fully, so a = A at the hot surface and b = B at the cold one. The ratio of the heat flux to the free-molecular flux at the same pressure and surface temperatures is y. The difference a − b is uniform across the gap and equals y(A − B).
-/

open Real

namespace TwoStreamMomentsAndGasTemperatures

/-- The gas temperature (n₊T₊ + n₋T₋)/(n₊ + n₋) equals ab, the geometric mean of the two stream temperatures. -/
theorem gas_temperature_eq_mul_sqrt_stream_temperatures (a b g : ℝ) (ha : 0 < a) (hb : 0 < b) (hg : 0 < g) :
    (g * a + g * b) / (g / a + g / b) = a * b := by
  field_simp
  ring

/-- The sum n₊T₊² + n₋T₋², written as g(a³ + b³), equals g(a + b) times the sum of (a − b)² and the gas temperature ab. -/
theorem fourth_moment_sum_eq_in_gas_temperature (a b g : ℝ) (ha : 0 < a) (hb : 0 < b) (hg : 0 < g) :
    g * (a ^ 3 + b ^ 3) = g * (a + b) * ((a - b) ^ 2 + a * b) := by
  ring

/-- The squared gas temperature at the hot surface minus that at the cold surface equals the same difference for the surface temperatures themselves, times (1 − y)(1 − εy) with ε = (A − B)²/(A² + B²). -/
theorem sq_gas_temperature_difference_factorization (y A B : ℝ) (hy : 0 < y) (hA : 0 < A) (hB : 0 < B) :
    A ^ 2 * (A - y * (A - B)) ^ 2 - B ^ 2 * (B + y * (A - B)) ^ 2 = (A ^ 4 - B ^ 4) * (1 - y) * (1 - y * (A - B) ^ 2 / (A ^ 2 + B ^ 2)) := by
  field_simp
  ring

end TwoStreamMomentsAndGasTemperatures
